import Mathlib

/-!
# Temperature and potential in a current-carrying conductor

A conductor carries a steady current between two end faces at potentials 0 and U > 0, both at temperature Ta. Its other surfaces pass neither charge nor heat, and thermoelectric effects are neglected. At a point with potential f, the integral of the ratio of thermal to electrical conductivity over temperature, from Ta to the local temperature, is then f·(U − f)/2.

The example is a cone cut by spheres of radii a1 and b1 about its apex, with constant electrical conductivity s0 and constant thermal conductivity k0. At distance r from the apex the potential is φ(r) = U·(1/a1 − 1/r)/(1/a1 − 1/b1), and the temperature is Ta + (s0/k0)·φ·(U − φ)/2.
-/

open Real

namespace TemperatureAndPotentialInACurrent

/-- The conductivity-ratio integral f·(U − f)/2 at potential f equals U²/8 minus half the square of the potential's deviation from U/2. -/
theorem heat_integral_complete_square (f U : ℝ) (hf : 0 < f) (hU : 0 < U) :
    f * (U - f) / 2 = U ^ 2 / 8 - (f - U / 2) ^ 2 / 2 := by
  ring

/-- In the cone, the potential at distance 2·a1·b1/(a1 + b1) from the apex is half the applied voltage. -/
theorem cone_potential_at_harmonic_mean_radius (U a1 b1 : ℝ) (hU : 0 < U) (ha1 : 0 < a1) (hb1 : 0 < b1) (hne : 1 / a1 - 1 / b1 ≠ 0) :
    U * (1 / a1 - 1 / (2 * a1 * b1 / (a1 + b1))) / (1 / a1 - 1 / b1) = U / 2 := by
  grind

/-- In the cone, the temperature rise above Ta at distance 2·a1·b1/(a1 + b1) from the apex, multiplied by k0/s0, equals U²/8. -/
theorem cone_temperature_rise_at_harmonic_mean_radius (U a1 b1 s0 k0 Ta : ℝ) (hU : 0 < U) (ha1 : 0 < a1) (hb1 : 0 < b1) (hs0 : 0 < s0)
    (hk0 : 0 < k0) (hTa : 0 < Ta) (hne : 1 / a1 - 1 / b1 ≠ 0) :
    k0 / s0 * (Ta + s0 / k0 * (U * (1 / a1 - 1 / (2 * a1 * b1 / (a1 + b1))) / (1 / a1 - 1 / b1)) * (U - U * (1 / a1 - 1 / (2 * a1 * b1 / (a1 + b1))) / (1 / a1 - 1 / b1)) / 2 - Ta) = U ^ 2 / 8 := by
  grind

end TemperatureAndPotentialInACurrent
